import Mathlib

/-!
# Out-of-plane mismatch of a strained cubic layer on a (001) substrate

A doped cubic layer lies on an undoped (001) substrate. Its elasticity is linear, its top surface carries no load, and its in-plane strain is the same along both in-plane cube axes. Strains are relative changes from the lattice parameter of the free layer; mismatches are relative changes from that of the substrate.

A and B are the stiffness constants C₁₁ and C₁₂ of the layer, and ep is its in-plane strain. The out-of-plane strain is −kk times the in-plane strain, with kk = 2C₁₂/C₁₁. The mismatch of the free layer is et, the in-plane mismatch of the strained layer is dp, and its out-of-plane mismatch is perp. Rx is the degree of relaxation, the in-plane mismatch divided by et.
-/

open Real

namespace OutOfPlaneMismatchOfA

/-- The biaxial modulus C₁₁ + C₁₂ − 2C₁₂²/C₁₁, the ratio of in-plane stress to in-plane strain, equals (C₁₁ − C₁₂)(C₁₁ + 2C₁₂)/C₁₁. -/
theorem biaxial_modulus_factorization (A B : ℝ) (hA : 0 < A) (hB : 0 < B) :
    A + B - 2 * B ^ 2 / A = (A - B) * (A + 2 * B) / A := by
  field_simp
  ring

/-- For a tensile in-plane strain ep and the out-of-plane strain −2C₁₂·ep/C₁₁, the elastic energy per volume of the free layer equals the biaxial modulus C₁₁ + C₁₂ − 2C₁₂²/C₁₁ times ep². -/
theorem elastic_energy_eq_biaxial_modulus_mul_strain_sq (A B ep : ℝ) (hA : 0 < A) (hB : 0 < B) (hep : 0 < ep) :
    A * (2 * ep ^ 2 + ((-2) * B * ep / A) ^ 2) / 2 + B * (ep ^ 2 + 2 * ep * ((-2) * B * ep / A)) = (A + B - 2 * B ^ 2 / A) * ep ^ 2 := by
  field_simp
  ring

/-- If the free layer has a larger lattice parameter than the substrate and the in-plane mismatch is zero, the out-of-plane mismatch is (1 + kk)·et. -/
theorem coherent_out_of_plane_mismatch (et kk : ℝ) (het : 0 < et) (hkk : 0 < kk) :
    (1 + et) * (1 - kk * ((1 + 0) / (1 + et) - 1)) - 1 = (1 + kk) * et := by
  field_simp
  ring

/-- For positive et and dp, the mismatch of the free layer equals the out-of-plane mismatch plus kk times the in-plane mismatch, divided by 1 + kk. -/
theorem free_mismatch_from_measured_mismatches (et dp kk perp : ℝ) (het : 0 < et) (hdp : 0 < dp) (hkk : 0 < kk)
    (eperp : perp = (1 + et) * (1 - kk * ((1 + dp) / (1 + et) - 1)) - 1) :
    (perp + kk * dp) / (1 + kk) = et := by
  subst eperp
  field_simp
  ring

/-- If the free layer has a larger lattice parameter than the substrate and the in-plane mismatch is Rx·et with positive Rx, the out-of-plane mismatch is (1 + kk·(1 − Rx))·et. -/
theorem out_of_plane_mismatch_with_relaxation (et kk Rx : ℝ) (het : 0 < et) (hkk : 0 < kk) (hRx : 0 < Rx) :
    (1 + et) * (1 - kk * ((1 + Rx * et) / (1 + et) - 1)) - 1 = (1 + kk * (1 - Rx)) * et := by
  field_simp
  ring

end OutOfPlaneMismatchOfA
